import Mathlib

/-!
# Width of the ion energy distribution in a high-frequency sheath

Ions of charge q and mass m enter a planar, collisionless sheath of constant width L with vanishing speed. The field has the Child-law shape, proportional to the cube root of the distance from the sheath edge. The sheath voltage has mean U and a sinusoidal rf part of amplitude A and angular frequency wr. All these quantities are positive. Without the rf part, ions reach the electrode with speed us = √(2qU/m) after the transit time τ = 3L/us. The rf field amplitude at the electrode is 4A/(3L). To first order in A/U and to leading order for wr·τ ≫ 1, the ion energy distribution at the electrode has the full width 8qA/(wr·τ). This expression is taken as given; the theorems are algebraic identities that rewrite it.
-/

open Real

namespace WidthOfTheIonEnergyDistribution

/-- With the transit time τ = 3L/us and the impact speed us = √(2qU/m), the high-frequency energy width 8qA/(wr·τ) equals 8qA/(3·wr·L) · √(2qU/m). -/
theorem energy_width_in_terms_of_sheath_width_and_voltage (L U m q A wr us : ℝ) (hL : 0 < L) (hU : 0 < U) (hm : 0 < m) (hq : 0 < q) (hA : 0 < A)
    (hwr : 0 < wr) (eus : us = √(2 * q * U / m)) :
    8 * q * A / (wr * 3 * L / us) = 8 * q * A / (3 * wr * L) * √(2 * q * U / m) := by
  subst eus
  field_simp

/-- Twice the ion charge times the rf field amplitude at the electrode, 4A/(3L), times the impact speed us, divided by the angular frequency wr, equals the same width expression 8qA/(3·wr·L) · √(2qU/m). -/
theorem energy_width_in_terms_of_rf_field_at_electrode (L U m q A wr us : ℝ) (hL : 0 < L) (hU : 0 < U) (hm : 0 < m) (hq : 0 < q) (hA : 0 < A)
    (hwr : 0 < wr) (eus : us = √(2 * q * U / m)) :
    2 * q * (4 * A / (3 * L)) * us / wr = 8 * q * A / (3 * wr * L) * √(2 * q * U / m) := by
  subst eus
  ring

end WidthOfTheIonEnergyDistribution
